import Mathlib

/-!
# Algebraic identities for bounding the evaporation loss during a linear temperature ramp

A planar film of uniform temperature is heated at a constant rate and thins by evaporation alone, without being used up. Its surface recedes at the rate v₀·exp(−E/RT), with a constant prefactor v₀ > 0, a constant molar energy E > 0 and the gas constant R. In the theorems, T is the absolute temperature and M is the peak temperature of the ramp. The thickness lost is proportional to the integral of exp(−E/RT) over temperature. With ε = RM/E and the substitution u = (E/R)(1/T − 1/M), the integrand becomes proportional to exp(−u)/(1 + y)², where y = εu = M/T − 1 is dimensionless and positive below the peak. The theorems are algebraic identities used to bound the evaporation rate and the factor 1/(1 + y)².
-/

open Real

namespace AlgebraicIdentitiesForBoundingTheEvaporation

/-- For positive temperatures T and M, the difference 1/T − 1/M in the exponent of the evaporation rate equals the term (M − T)/M², linear in the distance from the peak, plus the remainder (M − T)²/(M²T). -/
theorem inverse_temperature_difference_eq_linear_term_add_remainder (T M : ℝ) (hT : 0 < T) (hM : 0 < M) :
    1 / T - 1 / M = (M - T) / M ^ 2 + (M - T) ^ 2 / (M ^ 2 * T) := by
  field_simp
  ring

/-- For y > 0, the factor 1/(1 + y)² in the loss integral equals 1 − 2y plus the remainder y²(3 + 2y)/(1 + y)². -/
theorem inverse_square_factor_eq_first_order_add_remainder (y : ℝ) (hy : 0 < y) :
    1 / (1 + y) ^ 2 = 1 - 2 * y + y ^ 2 * (3 + 2 * y) / (1 + y) ^ 2 := by
  field_simp
  ring

/-- For y > 0, three times the denominator of the fraction (3 + 2y)/(1 + y)² in the remainder, minus its numerator, equals 4y + 3y². -/
theorem three_times_remainder_denominator_sub_numerator (y : ℝ) (hy : 0 < y) :
    3 * (1 + y) ^ 2 - (3 + 2 * y) = 4 * y + 3 * y ^ 2 := by
  ring

end AlgebraicIdentitiesForBoundingTheEvaporation
